import Mathlib

/-!
# Apparent piezoelectric coefficient of a film on an elastic substrate

A fully electroded c-axis piezoelectric film (thickness t_f) lies on (001) silicon (thickness t_s). The response is linear and static, the faces are stress-free, and the plate is held flat with zero net lateral force; edges and electrode stiffness are ignored. The measured coefficient d_meas is the thickness change of film plus substrate divided by E·t_f, with E the field along the polar axis. The theorems start from

d_meas/d₃₃ = 1 − 2·q·(p − kap·m)/(1 + m·tau).

Here tau = t_f/t_s, and m = M_f/M_s is the ratio of the biaxial moduli M_f = 1/(s₁₁ + s₁₂) and M_s = C₁₁ + C₁₂ − 2C₁₂²/C₁₁. Further, q = −d₃₁/d₃₃, p = −s₁₃·M_f and kap = C₁₂/C₁₁. The dᵢⱼ and sᵢⱼ are the film's piezoelectric coefficients and constant-field compliances; the Cᵢⱼ are the substrate's stiffnesses. Ratios held fixed are positive.
-/

open Real

namespace ApparentPiezoelectricCoefficientOfAFilm

/-- The derivative of d_meas/d₃₃ with respect to the thickness ratio tau, at tau = 0, is 2·q·(p − kap·m)·m. -/
theorem slope_in_thickness_ratio_at_zero (q p kap m : ℝ) (hq : 0 < q) (hp : 0 < p) (hkap : 0 < kap) (hm : 0 < m)
    (hne : 1 + m * 0 ≠ 0) :
    deriv (fun tau ↦ 1 - 2 * q * (p - kap * m) / (1 + m * tau)) 0 = 2 * q * (p - kap * m) * m := by
  have hder : HasDerivAt (fun tau ↦ 1 - 2 * q * (p - kap * m) / (1 + m * tau)) _ 0 :=
    ((hasDerivAt_const _ (2 * q * (p - kap * m))).fun_div (((hasDerivAt_id' _).const_mul m).const_add 1) (by positivity)).const_sub 1
  rw [hder.deriv]
  ring

/-- At tau = 1/m, d_meas/d₃₃ is the mean of its value at tau = 0 and the free-film value 1. -/
theorem response_halfway_at_thickness_ratio_one_over_m (q p kap m : ℝ) (hq : 0 < q) (hp : 0 < p) (hkap : 0 < kap) (hm : 0 < m)
    (hne : 1 + m * 0 ≠ 0) :
    1 - 2 * q * (p - kap * m) / (1 + m * (1 / m)) = (1 - 2 * q * (p - kap * m) / (1 + m * 0) + 1) / 2 := by
  field_simp
  ring

/-- The derivative of d_meas/d₃₃ with respect to the modulus ratio m, at m = 0 (a rigid substrate), is 2·q·(kap + p·tau). -/
theorem slope_in_modulus_ratio_at_rigid_substrate (q p kap tau : ℝ) (hq : 0 < q) (hp : 0 < p) (hkap : 0 < kap) (htau : 0 < tau)
    (hne : 1 + 0 * tau ≠ 0) :
    deriv (fun m ↦ 1 - 2 * q * (p - kap * m) / (1 + m * tau)) 0 = 2 * q * (kap + p * tau) := by
  have hder : HasDerivAt (fun m ↦ 1 - 2 * q * (p - kap * m) / (1 + m * tau)) _ 0 :=
    (((((hasDerivAt_id' _).const_mul kap).const_sub p).const_mul (2 * q)).fun_div (((hasDerivAt_id' _).mul_const tau).const_add 1) (by positivity)).const_sub 1
  rw [hder.deriv]
  ring

/-- At m = 1/tau, d_meas/d₃₃ is the mean of the rigid-substrate value 1 − 2·q·p and the value 1 + 2·q·kap/tau. -/
theorem response_halfway_at_modulus_ratio_one_over_tau (q p kap tau : ℝ) (hq : 0 < q) (hp : 0 < p) (hkap : 0 < kap) (htau : 0 < tau) :
    1 - 2 * q * (p - kap * (1 / tau)) / (1 + 1 / tau * tau) = (1 - 2 * q * p + 1 + 2 * q * kap / tau) / 2 := by
  field_simp
  ring

/-- When p = kap·m, the film-thinning and substrate-thickening terms cancel and d_meas/d₃₃ equals 1. -/
theorem response_equals_d33_when_p_eq_kap_mul_m (q kap m tau : ℝ) (hq : 0 < q) (hkap : 0 < kap) (hm : 0 < m) (htau : 0 < tau) :
    1 - 2 * q * (kap * m - kap * m) / (1 + m * tau) = 1 := by
  ring

end ApparentPiezoelectricCoefficientOfAFilm
